import Mathlib

/-!
# Dopant exchange between a metal silicide and silicon

A silicide MSiₓ lies on silicon containing a dissolved dopant D, at fixed temperature T and pressure. The reaction MSiₓ + y D → MD_y + x Si binds y dopant atoms per formula unit. Silicon has unit activity, and the compounds are pure bulk phases.

Of n0 moles of dopant dissolved at the start, n remain dissolved, with activity k·n (Henry's law, constant k). g is the Gibbs energy of formation of MD_y minus that of MSiₓ, divided by RT. The total Gibbs energy divided by RT is, up to a constant, g(n0 − n)/y + n ln(k n) − n.

x1, x2 and x3 are the molar Gibbs energies of formation of MD_y, MSiₓ and a compound Si_mD_q, with q dopant atoms per formula unit. d is the rise in molar Gibbs energy on choosing another elemental form of D as reference. g, x1, x2, x3 and d are taken as positive.
-/

open Real

namespace DopantExchangeBetweenAMetalSilicide

/-- The derivative of the total Gibbs energy divided by RT, with respect to the dissolved amount n, is the logarithm of the dopant activity k·n minus g/y. -/
theorem deriv_gibbs_energy_wrt_dissolved_dopant (g y k n n0 : ℝ) (hg : 0 < g) (hy : 0 < y) (hk : 0 < k) (hn : 0 < n) (hn0 : 0 < n0) :
    deriv (fun n ↦ g * (n0 - n) / y + n * log (k * n) - n) n = log (k * n) - g / y := by
  have hder : HasDerivAt (fun n ↦ g * (n0 - n) / y + n * log (k * n) - n) _ n :=
    (((((hasDerivAt_id' _).const_sub n0).const_mul g).div_const y).fun_add ((hasDerivAt_id' _).fun_mul (((hasDerivAt_id' _).const_mul k).log (by positivity)))).fun_sub (hasDerivAt_id' _)
  rw [hder.deriv]
  field_simp
  ring

/-- The formation-energy difference between MD_y and MSiₓ per dopant atom, minus the formation energy of Si_mD_q per dopant atom, stays the same when the reference form of the dopant is changed. -/
theorem formation_energy_difference_independent_of_dopant_reference (y d q x1 x2 x3 : ℝ) (hy : 0 < y) (hd : 0 < d) (hq : 0 < q) (hx1 : 0 < x1) (hx2 : 0 < x2)
    (hx3 : 0 < x3) :
    (x1 - y * d - x2) / y - (x3 - q * d) / q = (x1 - x2) / y - x3 / q := by
  field_simp
  ring

end DopantExchangeBetweenAMetalSilicide
